import Mathlib

/-!
# Glass polishing rate with load shared between slurry film and pad asperities

A glass disc slides at speed Us under nominal pressure Ps over pad lands of length Ls. Slurry of viscosity ms forms a thin, inertia-free Newtonian film, at ambient (zero) pressure at both land ends. Rigid asperities fix a gap narrowing linearly from (1+Ks)·hs to hs; et is the local gap divided by hs. The mean fluid pressure is pf = cs·ms·Us·Ls/hs², where cs = 6·g(Ks)/Ks² and g(Ks) = log(1+Ks) − 2·Ks/(2+Ks). The asperities carry Ps − pf, so Preston's law with constant coefficient ks gives the removal rate ks·Us·(Ps − pf) until lift-off at pf = Ps.

For elastic asperities that compress by δ under Ps, the rate is, to first order in δ/hs, proportional to ph·(1−ph)·(1+ws·ph). Here ph = pf/Ps is the fluid's load share and ws = Ks·g′(Ks)·δ/(g(Ks)·hs) is the compliance parameter, with Ks and hs taken at rest.
-/

open Real

namespace GlassPolishingRateWithLoadShared

/-- The integrated Reynolds expression for the film pressure, with the flux per unit width Us·hs·(1+Ks)/(2+Ks) inserted, factorises as 6·ms·Us·Ls·(1+Ks−et)·(et−1)/(Ks·(2+Ks)·hs²·et²). -/
theorem film_pressure_factorised (Us ms Ks et Ls hs : ℝ) (hUs : 0 < Us) (hms : 0 < ms) (hKs : 0 < Ks) (het : 0 < et)
    (hLs : 0 < Ls) (hhs : 0 < hs) :
    6 * ms * Ls / (Ks * hs ^ 2) * (Us * (1 / et - 1 / (1 + Ks)) - Us * (1 + Ks) / (2 + Ks) * (1 / et ^ 2 - 1 / (1 + Ks) ^ 2)) = 6 * ms * Us * Ls * (1 + Ks - et) * (et - 1) / (Ks * (2 + Ks) * hs ^ 2 * et ^ 2) := by
  field_simp
  ring

/-- At fixed nominal pressure and gap, the derivative of the removal rate with respect to the sliding speed Us is ks·(Ps − 2·cs·ms·Us·Ls/hs²). -/
theorem removal_rate_deriv_speed (Us ms Ls hs Ps ks cs : ℝ) (hUs : 0 < Us) (hms : 0 < ms) (hLs : 0 < Ls) (hhs : 0 < hs)
    (hPs : 0 < Ps) (hks : 0 < ks) (hcs : 0 < cs) :
    deriv (fun Us ↦ ks * Us * (Ps - cs * ms * Us * Ls / hs ^ 2)) Us = ks * (Ps - 2 * cs * ms * Us * Ls / hs ^ 2) := by
  have hder : HasDerivAt (fun Us ↦ ks * Us * (Ps - cs * ms * Us * Ls / hs ^ 2)) _ Us :=
    ((hasDerivAt_id' _).const_mul ks).fun_mul (((((hasDerivAt_id' _).const_mul (cs * ms)).mul_const Ls).div_const (hs ^ 2)).const_sub Ps)
  rw [hder.deriv]
  ring

/-- At the speed Ps·hs²/(2·cs·ms·Ls), half the lift-off speed, the removal rate equals ks·Ps²·hs²/(4·cs·ms·Ls). -/
theorem removal_rate_at_half_lift_off_speed (ms Ls hs Ps ks cs : ℝ) (hms : 0 < ms) (hLs : 0 < Ls) (hhs : 0 < hs) (hPs : 0 < Ps)
    (hks : 0 < ks) (hcs : 0 < cs) :
    ks * (Ps * hs ^ 2 / (2 * cs * ms * Ls)) * (Ps - cs * ms * (Ps * hs ^ 2 / (2 * cs * ms * Ls)) * Ls / hs ^ 2) = ks * Ps ^ 2 * hs ^ 2 / (4 * cs * ms * Ls) := by
  field_simp
  ring

/-- The product of the asperity load Ps − pf and the fluid load pf, both per unit area, equals Ps²/4 minus a quarter of the square of their difference. -/
theorem load_product_eq_difference_of_squares (Ps pf : ℝ) (hPs : 0 < Ps) (hpf : 0 < pf) :
    (Ps - pf) * pf = (Ps ^ 2 - (Ps - pf - pf) ^ 2) / 4 := by
  ring

/-- The derivative of the lift function g(Ks) = log(1+Ks) − 2·Ks/(2+Ks) with respect to the taper Ks is Ks²/((1+Ks)·(2+Ks)²). -/
theorem lift_function_deriv_taper (Ks : ℝ) (hKs : 0 < Ks) :
    deriv (fun Ks ↦ log (1 + Ks) - 2 * Ks / (2 + Ks)) Ks = Ks ^ 2 / ((1 + Ks) * (2 + Ks) ^ 2) := by
  have hder : HasDerivAt (fun Ks ↦ log (1 + Ks) - 2 * Ks / (2 + Ks)) _ Ks :=
    (((hasDerivAt_id' _).const_add 1).log (by positivity)).fun_sub (((hasDerivAt_id' _).const_mul 2).fun_div ((hasDerivAt_id' _).const_add 2) (by positivity))
  rw [hder.deriv]
  field_simp
  ring

/-- The derivative of the scaled first-order removal rate for elastic asperities, ph·(1−ph)·(1+ws·ph), with respect to the fluid's load share ph is 1 − 2·ph + ws·(2·ph − 3·ph²). -/
theorem compliant_rate_deriv_load_share (ws ph : ℝ) (hws : 0 < ws) (hph : 0 < ph) :
    deriv (fun ph ↦ ph * (1 - ph) * (1 + ws * ph)) ph = 1 - 2 * ph + ws * (2 * ph - 3 * ph ^ 2) := by
  have hder : HasDerivAt (fun ph ↦ ph * (1 - ph) * (1 + ws * ph)) _ ph :=
    ((hasDerivAt_id' _).fun_mul ((hasDerivAt_id' _).const_sub 1)).fun_mul (((hasDerivAt_id' _).const_mul ws).const_add 1)
  rw [hder.deriv]
  ring

end GlassPolishingRateWithLoadShared
